import Mathlib

/-!
# Kerr-comb threshold in a ring: pump power and the sideband growth boundary

A Kerr ring resonator is pumped through one bus guide. All modes lose energy at rate kap, of which kc goes into the bus. Raman scattering and nonlinear loss are neglected. U is the energy in the pumped mode, g the Kerr frequency shift per unit energy, and dlt the resonance minus pump angular frequency. A stationary pump requires input power U[kap²/4 + (dlt − gU)²]/kc. Define ρ = 2gU/kap, α = 2·dlt/kap and P₀ = kap³/(8g·kc).

Mode μ, counted from the pumped mode, has frequency ω + D₁μ + D₂μ²/2, and x = D₂μ²/kap is its normalised dispersion. A weak sideband pair ±μ grows when ρ² > 1 + (α + x − 2ρ)². The real number w parametrises this region's boundary: ρ = cosh w, α + x − 2ρ = sinh w. The theorems are algebraic steps toward the least input power for growth.
-/

open Real

namespace KerrCombThresholdInARing

/-- For positive U, kap, kc and g, the stationary input power U[kap²/4 + (dlt − gU)²]/kc equals P₀ρ[1 + (α − ρ)²]. -/
theorem stationary_input_power_in_normalised_variables (U kap kc g dlt : ℝ) (hU : 0 < U) (hkap : 0 < kap) (hkc : 0 < kc) (hg : 0 < g) :
    U * (kap ^ 2 / 4 + (dlt - g * U) ^ 2) / kc = kap ^ 3 / (8 * g * kc) * (2 * g * U / kap) * (1 + (2 * dlt / kap - 2 * g * U / kap) ^ 2) := by
  field_simp
  ring

/-- On the boundary of sideband growth, where α = 2 cosh w + sinh w − x and ρ = cosh w, the normalised Kerr-shifted detuning α − ρ equals exp(w) − x. -/
theorem kerr_shifted_detuning_on_growth_boundary (w x : ℝ) :
    2 * cosh w + sinh w - x - cosh w = exp w - x := by
  simp only [Real.sinh_eq, Real.cosh_eq, Real.tanh_eq_sinh_div_cosh]
  field_simp
  ring

end KerrCombThresholdInARing
